import Mathlib

/-!
# Underpotential deposition of copper on Au(111): stripping charges and interfacial energies

Copper deposits on Au(111) in two steps, from bare gold (phase 0) through an intermediate adlayer (1) to a full monolayer (2). At electrode potential x, phase j has surface energy γj = gj−sj·x−cc·x²/2 (sj: surface charge density at zero potential; cc: common capacitance per area) and grand potential γj+zf·nj·(x−m). Here nj counts copper atoms per area (n0=0), zf is the ion's charge ze, and m is bulk copper's equilibrium potential, assumed not to affect γj.

Steps 0/1 and 1/2 have stripping charges per area qa, qb (also k1, k2) and coexistence potentials x1, x2, with charge-weighted mean xs. In solutions A and B, differing in copper concentration, x1, x2, m read a1, a2, am and d1, d2, dm respectively. Gf is the monolayer's ionic charge per area inferred from these readings, Gp = Gf/(k1+k2), and Gu is the underpotential shift xs−m in A.
-/

open Real

namespace UnderpotentialDepositionOfCopperOnAu

/-- The grand potential of the intermediate minus that of bare gold has derivative qa = s0 − s1 + zf·n1 with respect to the electrode potential. This is the stripping charge of step 0/1. -/
theorem first_step_grand_potential_slope_eq_stripping_charge (x m zf g0 g1 s0 s1 n1 cc qa : ℝ) (hx : 0 < x) (hm : 0 < m) (hzf : 0 < zf) (hg0 : 0 < g0)
    (hg1 : 0 < g1) (hs0 : 0 < s0) (hs1 : 0 < s1) (hn1 : 0 < n1) (hcc : 0 < cc)
    (eqa : qa = s0 - s1 + zf * n1) :
    deriv (fun x ↦ g1 - s1 * x - cc * x ^ 2 / 2 + zf * n1 * (x - m) - (g0 - s0 * x - cc * x ^ 2 / 2)) x = qa := by
  subst eqa
  have hder : HasDerivAt (fun x ↦ g1 - s1 * x - cc * x ^ 2 / 2 + zf * n1 * (x - m) - (g0 - s0 * x - cc * x ^ 2 / 2)) _ x :=
    (((((hasDerivAt_id' _).const_mul s1).const_sub g1).fun_sub ((((hasDerivAt_id' _).fun_pow 2).const_mul cc).div_const 2)).fun_add (((hasDerivAt_id' _).sub_const m).const_mul (zf * n1))).fun_sub ((((hasDerivAt_id' _).const_mul s0).const_sub g0).fun_sub ((((hasDerivAt_id' _).fun_pow 2).const_mul cc).div_const 2))
  rw [hder.deriv]
  ring

/-- The grand potential of the full monolayer minus that of the intermediate has derivative qb = s1 − s2 + zf·(n2 − n1) with respect to the electrode potential. This is the stripping charge of step 1/2. -/
theorem second_step_grand_potential_slope_eq_stripping_charge (x m zf g1 g2 s1 s2 n1 n2 cc qb : ℝ) (hx : 0 < x) (hm : 0 < m) (hzf : 0 < zf)
    (hg1 : 0 < g1) (hg2 : 0 < g2) (hs1 : 0 < s1) (hs2 : 0 < s2) (hn1 : 0 < n1) (hn2 : 0 < n2)
    (hcc : 0 < cc) (eqb : qb = s1 - s2 + zf * (n2 - n1)) :
    deriv (fun x ↦ g2 - s2 * x - cc * x ^ 2 / 2 + zf * n2 * (x - m) - (g1 - s1 * x - cc * x ^ 2 / 2 + zf * n1 * (x - m))) x = qb := by
  subst eqb
  have hder : HasDerivAt (fun x ↦ g2 - s2 * x - cc * x ^ 2 / 2 + zf * n2 * (x - m) - (g1 - s1 * x - cc * x ^ 2 / 2 + zf * n1 * (x - m))) _ x :=
    (((((hasDerivAt_id' _).const_mul s2).const_sub g2).fun_sub ((((hasDerivAt_id' _).fun_pow 2).const_mul cc).div_const 2)).fun_add (((hasDerivAt_id' _).sub_const m).const_mul (zf * n2))).fun_sub (((((hasDerivAt_id' _).const_mul s1).const_sub g1).fun_sub ((((hasDerivAt_id' _).fun_pow 2).const_mul cc).div_const 2)).fun_add (((hasDerivAt_id' _).sub_const m).const_mul (zf * n1)))
  rw [hder.deriv]
  ring

/-- At the charge-weighted mean xs of the two coexistence potentials, the surface energy of bare gold exceeds that of the full monolayer by zf·n2·(xs − m), the monolayer's ionic charge per area times the underpotential shift. -/
theorem energy_difference_at_weighted_mean_eq_ionic_charge_mul_shift (m zf g0 g1 g2 s0 s1 s2 n1 n2 cc qa qb x1 x2 xs : ℝ) (hm : 0 < m) (hzf : 0 < zf)
    (hg0 : 0 < g0) (hg1 : 0 < g1) (hg2 : 0 < g2) (hs0 : 0 < s0) (hs1 : 0 < s1) (hs2 : 0 < s2)
    (hn1 : 0 < n1) (hn2 : 0 < n2) (hcc : 0 < cc) (hne : qa ≠ 0) (hne1 : qb ≠ 0)
    (hne2 : qa + qb ≠ 0) (eqa : qa = s0 - s1 + zf * n1) (eqb : qb = s1 - s2 + zf * (n2 - n1))
    (ex1 : x1 = (g0 - g1 + zf * n1 * m) / qa)
    (ex2 : x2 = (g1 - g2 + zf * (n2 - n1) * m) / qb)
    (exs : xs = (qa * x1 + qb * x2) / (qa + qb)) :
    g0 - s0 * xs - cc * xs ^ 2 / 2 - (g2 - s2 * xs - cc * xs ^ 2 / 2) = zf * n2 * (xs - m) := by
  subst exs ex2 ex1 eqb eqa
  field_simp
  ring

/-- The derivative of the coexistence potential of step 0/1 with respect to the bulk copper potential is zf·n1/qa, the ionic charge of the step divided by its stripping charge. -/
theorem first_coexistence_potential_slope_wrt_bulk_potential (m zf g0 g1 s0 s1 n1 qa : ℝ) (hm : 0 < m) (hzf : 0 < zf) (hg0 : 0 < g0) (hg1 : 0 < g1)
    (hs0 : 0 < s0) (hs1 : 0 < s1) (hn1 : 0 < n1) (hne : s0 - s1 + zf * n1 ≠ 0)
    (hne1 : qa ≠ 0) (eqa : qa = s0 - s1 + zf * n1) :
    deriv (fun m ↦ (g0 - g1 + zf * n1 * m) / (s0 - s1 + zf * n1)) m = zf * n1 / qa := by
  subst eqa
  have hder : HasDerivAt (fun m ↦ (g0 - g1 + zf * n1 * m) / (s0 - s1 + zf * n1)) _ m :=
    (((hasDerivAt_id' _).const_mul (zf * n1)).const_add (g0 - g1)).div_const (s0 - s1 + zf * n1)
  rw [hder.deriv]
  ring

/-- The derivative of the coexistence potential of step 1/2 with respect to the bulk copper potential is zf·(n2 − n1)/qb, the ionic charge of the step divided by its stripping charge. -/
theorem second_coexistence_potential_slope_wrt_bulk_potential (m zf g1 g2 s1 s2 n1 n2 qb : ℝ) (hm : 0 < m) (hzf : 0 < zf) (hg1 : 0 < g1) (hg2 : 0 < g2)
    (hs1 : 0 < s1) (hs2 : 0 < s2) (hn1 : 0 < n1) (hn2 : 0 < n2)
    (hne : s1 - s2 + zf * (n2 - n1) ≠ 0) (hne1 : qb ≠ 0)
    (eqb : qb = s1 - s2 + zf * (n2 - n1)) :
    deriv (fun m ↦ (g1 - g2 + zf * (n2 - n1) * m) / (s1 - s2 + zf * (n2 - n1))) m = zf * (n2 - n1) / qb := by
  subst eqb
  have hder : HasDerivAt (fun m ↦ (g1 - g2 + zf * (n2 - n1) * m) / (s1 - s2 + zf * (n2 - n1))) _ m :=
    (((hasDerivAt_id' _).const_mul (zf * (n2 - n1))).const_add (g1 - g2)).div_const (s1 - s2 + zf * (n2 - n1))
  rw [hder.deriv]
  ring

/-- With the other readings fixed, the inferred surface energy difference Gf·Gu has derivative b1·Gu + Gp·(a1 − am − Gu) with respect to the stripping charge k1, where b1 = (a1 − d1)/(am − dm). -/
theorem inferred_energy_difference_deriv_wrt_first_charge (a1 a2 am d1 d2 dm k1 k2 Gf Gp Gu : ℝ) (ha1 : 0 < a1) (ha2 : 0 < a2) (ham : 0 < am)
    (hd1 : 0 < d1) (hd2 : 0 < d2) (hdm : 0 < dm) (hk1 : 0 < k1) (hk2 : 0 < k2)
    (hne : am - dm ≠ 0) (eGf : Gf = (k1 * (a1 - d1) + k2 * (a2 - d2)) / (am - dm))
    (eGp : Gp = Gf / (k1 + k2)) (eGu : Gu = (k1 * (a1 - am) + k2 * (a2 - am)) / (k1 + k2)) :
    deriv (fun k1 ↦ (k1 * (a1 - d1) + k2 * (a2 - d2)) / (am - dm) * ((k1 * (a1 - am) + k2 * (a2 - am)) / (k1 + k2))) k1 = (a1 - d1) / (am - dm) * Gu + Gp * (a1 - am - Gu) := by
  subst eGu eGp eGf
  have hder : HasDerivAt (fun k1 ↦ (k1 * (a1 - d1) + k2 * (a2 - d2)) / (am - dm) * ((k1 * (a1 - am) + k2 * (a2 - am)) / (k1 + k2))) _ k1 :=
    ((((hasDerivAt_id' _).mul_const (a1 - d1)).add_const (k2 * (a2 - d2))).div_const (am - dm)).fun_mul ((((hasDerivAt_id' _).mul_const (a1 - am)).add_const (k2 * (a2 - am))).fun_div ((hasDerivAt_id' _).add_const k2) (by positivity))
  rw [hder.deriv]
  field_simp

/-- With the other readings fixed, the inferred surface energy difference Gf·Gu has derivative b2·Gu + Gp·(a2 − am − Gu) with respect to the stripping charge k2, where b2 = (a2 − d2)/(am − dm). -/
theorem inferred_energy_difference_deriv_wrt_second_charge (a1 a2 am d1 d2 dm k1 k2 Gf Gp Gu : ℝ) (ha1 : 0 < a1) (ha2 : 0 < a2) (ham : 0 < am)
    (hd1 : 0 < d1) (hd2 : 0 < d2) (hdm : 0 < dm) (hk1 : 0 < k1) (hk2 : 0 < k2)
    (hne : am - dm ≠ 0) (eGf : Gf = (k1 * (a1 - d1) + k2 * (a2 - d2)) / (am - dm))
    (eGp : Gp = Gf / (k1 + k2)) (eGu : Gu = (k1 * (a1 - am) + k2 * (a2 - am)) / (k1 + k2)) :
    deriv (fun k2 ↦ (k1 * (a1 - d1) + k2 * (a2 - d2)) / (am - dm) * ((k1 * (a1 - am) + k2 * (a2 - am)) / (k1 + k2))) k2 = (a2 - d2) / (am - dm) * Gu + Gp * (a2 - am - Gu) := by
  subst eGu eGp eGf
  have hder : HasDerivAt (fun k2 ↦ (k1 * (a1 - d1) + k2 * (a2 - d2)) / (am - dm) * ((k1 * (a1 - am) + k2 * (a2 - am)) / (k1 + k2))) _ k2 :=
    ((((hasDerivAt_id' _).mul_const (a2 - d2)).const_add (k1 * (a1 - d1))).div_const (am - dm)).fun_mul ((((hasDerivAt_id' _).mul_const (a2 - am)).const_add (k1 * (a1 - am))).fun_div ((hasDerivAt_id' _).const_add k1) (by positivity))
  rw [hder.deriv]
  field_simp

/-- At the bulk copper potential m, the surface energy of bare gold minus that of the full monolayer equals qa·(x1 − m) + qb·(x2 − m), the sum over both steps of stripping charge times potential shift. -/
theorem energy_difference_at_bulk_potential_eq_sum_charge_mul_shift (m zf g0 g1 g2 s0 s1 s2 n1 n2 cc qa qb x1 x2 : ℝ) (hm : 0 < m) (hzf : 0 < zf)
    (hg0 : 0 < g0) (hg1 : 0 < g1) (hg2 : 0 < g2) (hs0 : 0 < s0) (hs1 : 0 < s1) (hs2 : 0 < s2)
    (hn1 : 0 < n1) (hn2 : 0 < n2) (hcc : 0 < cc) (hne : qa ≠ 0) (hne1 : qb ≠ 0)
    (eqa : qa = s0 - s1 + zf * n1) (eqb : qb = s1 - s2 + zf * (n2 - n1))
    (ex1 : x1 = (g0 - g1 + zf * n1 * m) / qa)
    (ex2 : x2 = (g1 - g2 + zf * (n2 - n1) * m) / qb) :
    g0 - s0 * m - cc * m ^ 2 / 2 - (g2 - s2 * m - cc * m ^ 2 / 2) = qa * (x1 - m) + qb * (x2 - m) := by
  subst ex2 ex1 eqb eqa
  field_simp
  ring

end UnderpotentialDepositionOfCopperOnAu
